import Mathlib

/-!
# Thermal oxidation of silicon: growth rate and local exponent

A flat silicon surface oxidizes at constant temperature and oxidant pressure. Oxidant enters the oxide from the gas, diffuses through it and reacts at the silicon interface, with equal fluxes in all three steps. X is the oxide thickness. T is the total time: the time in the oxidant plus the time in which the same growth law would produce the initial oxide from bare silicon. The constants are a = 2D(1/k + 1/h) and b = 2DC*/N, where D is the diffusivity of the oxidant in the oxide, k the reaction coefficient, h the gas-to-oxide transfer coefficient, C* the oxidant concentration in the oxide at equilibrium with the gas, and N the number of oxidant molecules taken up per unit volume of new oxide. The thickness is taken as the positive root of X² + aX = bT.
-/

open Real

namespace ThermalOxidationOfSiliconGrowthRate

/-- The derivative of the explicit oxide thickness with respect to total time is b/(a + 2X). -/
theorem oxide_growth_rate_from_explicit_thickness (a b T X : ℝ) (ha : 0 < a) (hb : 0 < b) (hT : 0 < T) (hne : a + 2 * X ≠ 0)
    (eX : X = a / 2 * (√(1 + 4 * b * T / a ^ 2) - 1)) :
    deriv (fun T ↦ a / 2 * (√(1 + 4 * b * T / a ^ 2) - 1)) T = b / (a + 2 * X) := by
  subst eX
  have hder : HasDerivAt (fun T ↦ a / 2 * (√(1 + 4 * b * T / a ^ 2) - 1)) _ T :=
    ((((((hasDerivAt_id' _).const_mul (4 * b)).div_const (a ^ 2)).const_add 1).sqrt (by positivity)).sub_const 1).const_mul (a / 2)
  rw [hder.deriv]
  grind

/-- The local exponent of oxide growth, d ln X/d ln T = (T/X) dX/dT, equals (a + X)/(a + 2X). -/
theorem local_growth_exponent_from_thickness (a b T X : ℝ) (ha : 0 < a) (hb : 0 < b) (hT : 0 < T) (hne : X ≠ 0) (hne1 : a + 2 * X ≠ 0)
    (eX : X = a / 2 * (√(1 + 4 * b * T / a ^ 2) - 1)) :
    T * deriv (fun T ↦ a / 2 * (√(1 + 4 * b * T / a ^ 2) - 1)) T / X = (a + X) / (a + 2 * X) := by
  subst eX
  have hder : HasDerivAt (fun T ↦ a / 2 * (√(1 + 4 * b * T / a ^ 2) - 1)) _ T :=
    ((((((hasDerivAt_id' _).const_mul (4 * b)).div_const (a ^ 2)).const_add 1).sqrt (by positivity)).sub_const 1).const_mul (a / 2)
  rw [hder.deriv]
  grind

end ThermalOxidationOfSiliconGrowthRate
